import Mathlib

/-!
# Bond Void Killing Area

A rectangular die with sides L and H is part of a bonded wafer pair. The bond interface contains circular voids of radius r, and a void kills every die that it overlaps. The killing area L·H + 2r(L + H) + πr² is the area in which a void centre kills a given die.

In a rectangular array of identical dies without gaps, with 2r smaller than both L and H, a void centred in one die kills one to four dies. The die divides accordingly into regions with these areas:
one die killed: (L − 2r)(H − 2r);
two dies killed: 2r(L − 2r) + 2r(H − 2r);
three dies killed: (4 − π)r²;
four dies killed: πr².
-/

open Real

namespace BondVoidKillingArea

/-- The rectangle with sides L + 2r and H + 2r is larger than the killing area by (4 − π)r². -/
theorem enclosing_rectangle_sub_killing_area (L H r : ℝ) (hL : 0 < L) (hH : 0 < H) (hr : 0 < r) :
    (L + 2 * r) * (H + 2 * r) - (L * H + 2 * r * (L + H) + π * r ^ 2) = (4 - π) * r ^ 2 := by
  ring

/-- The areas of the regions with one, two, three and four killed dies add up to the die area L·H. -/
theorem region_areas_sum_to_die_area (L H r : ℝ) (hL : 0 < L) (hH : 0 < H) (hr : 0 < r) :
    (L - 2 * r) * (H - 2 * r) + 2 * r * (L - 2 * r) + 2 * r * (H - 2 * r) + (4 - π) * r ^ 2 + π * r ^ 2 = L * H := by
  ring

/-- The areas of the four kinds of region, each multiplied by its number of killed dies, add up to the killing area of one die. -/
theorem weighted_region_areas_sum_to_killing_area (L H r : ℝ) (hL : 0 < L) (hH : 0 < H) (hr : 0 < r) :
    (L - 2 * r) * (H - 2 * r) + 2 * (2 * r * (L - 2 * r) + 2 * r * (H - 2 * r)) + 3 * (4 - π) * r ^ 2 + 4 * π * r ^ 2 = L * H + 2 * r * (L + H) + π * r ^ 2 := by
  ring

end BondVoidKillingArea
